import Mathlib

/-!
# Kinetic and Coulomb energy of a compressed Thomas–Fermi cell from its total energy

A compressed atom is modelled as a neutral spherical cell of radius R with a point nucleus at its centre. Its electrons obey nonrelativistic Thomas–Fermi theory at zero temperature, without exchange or correlation. Write the electron density as n = R⁻³ν(r/R). At fixed profile ν, the kinetic energy T scales as R⁻² and the Coulomb energy V as R⁻¹. The energy E = T + V is stationary in ν, so ν may be held fixed in first derivatives with respect to R. This scaling and stationarity are taken as premises.

In the theorems, rr > 0 is the cell radius R, and aa > 0 and bb > 0 are the constant coefficients in T = aa/rr² and V = −bb/rr. Thus E = aa/rr² − bb/rr. Derivatives are taken with respect to rr at fixed aa and bb.
-/

open Real

namespace KineticAndCoulombEnergyOfA

/-- For the cell energy E = aa/R² − bb/R with aa and bb fixed, −d(RE)/dR equals the kinetic energy T = aa/R². -/
theorem kinetic_energy_eq_neg_deriv_radius_mul_energy (aa bb rr : ℝ) (haa : 0 < aa) (hbb : 0 < bb) (hrr : 0 < rr) :
    -deriv (fun rr ↦ rr * (aa / rr ^ 2 - bb / rr)) rr = aa / rr ^ 2 := by
  have hder : HasDerivAt (fun rr ↦ rr * (aa / rr ^ 2 - bb / rr)) _ rr :=
    (hasDerivAt_id' _).fun_mul (((hasDerivAt_const _ aa).fun_div ((hasDerivAt_id' _).fun_pow 2) (by positivity)).fun_sub ((hasDerivAt_const _ bb).fun_div (hasDerivAt_id' _) (by positivity)))
  rw [hder.deriv]
  field_simp
  ring

/-- For the cell energy E = aa/R² − bb/R with aa and bb fixed, (1/R) d(R²E)/dR equals the Coulomb energy V = −bb/R. -/
theorem coulomb_energy_eq_deriv_radius_sq_mul_energy_div_radius (aa bb rr : ℝ) (haa : 0 < aa) (hbb : 0 < bb) (hrr : 0 < rr) :
    deriv (fun rr ↦ rr ^ 2 * (aa / rr ^ 2 - bb / rr)) rr / rr = (-bb) / rr := by
  have hder : HasDerivAt (fun rr ↦ rr ^ 2 * (aa / rr ^ 2 - bb / rr)) _ rr :=
    ((hasDerivAt_id' _).fun_pow 2).fun_mul (((hasDerivAt_const _ aa).fun_div ((hasDerivAt_id' _).fun_pow 2) (by positivity)).fun_sub ((hasDerivAt_const _ bb).fun_div (hasDerivAt_id' _) (by positivity)))
  rw [hder.deriv]
  field_simp
  ring

end KineticAndCoulombEnergyOfA
